import Mathlib

/-!
# Two-gate cylindrical wire: axis-field denominator and gate trade-off

A long circular wire of radius a is surrounded by a concentric insulator with outer radius b. Wire and insulator are free of charge, and kap is the permittivity of the wire divided by that of the insulator. Two gates cover the outer insulator surface without a gap: the back gate spans the angle g (in radians) and holds the surface beneath it at the potential VB, and the front gate spans the remaining angle 2π − g at its own potential. The potential on the wire axis is p, the average of the two gate potentials weighted by the angles covered. Solved for the front-gate potential, this gives (p − g·VB/(2π)) / (1 − g/(2π)). The electric field on the axis is inversely proportional to b + a²/b + kap·(b − a²/b).
-/

open Real

namespace TwoGateCylindricalWireAxisField

/-- The factor b + a²/b + kap·(b − a²/b) in the denominator of the axis field has the derivative 1 − (a/b)² + kap·(1 + (a/b)²) with respect to the outer insulator radius b, at fixed wire radius and permittivity ratio. -/
theorem deriv_axis_field_denominator_wrt_outer_radius (a b kap : ℝ) (ha : 0 < a) (hb : 0 < b) (hkap : 0 < kap) :
    deriv (fun b ↦ b + a ^ 2 / b + kap * (b - a ^ 2 / b)) b = 1 - (a / b) ^ 2 + kap * (1 + (a / b) ^ 2) := by
  have hder : HasDerivAt (fun b ↦ b + a ^ 2 / b + kap * (b - a ^ 2 / b)) _ b :=
    ((hasDerivAt_id' _).fun_add ((hasDerivAt_const _ (a ^ 2)).fun_div (hasDerivAt_id' _) (by positivity))).fun_add (((hasDerivAt_id' _).fun_sub ((hasDerivAt_const _ (a ^ 2)).fun_div (hasDerivAt_id' _) (by positivity))).const_mul kap)
  rw [hder.deriv]
  ring

/-- At fixed axis potential and coverage angle, the derivative of the required front-gate potential with respect to the back-gate potential is −g/(2π − g). -/
theorem deriv_front_gate_potential_wrt_back_gate_potential (g VB p : ℝ) (hg : 0 < g) (hVB : 0 < VB) (hp : 0 < p) (hne : 1 - g / (2 * π) ≠ 0)
    (hne1 : 2 * π - g ≠ 0) :
    deriv (fun VB ↦ (p - g * VB / (2 * π)) / (1 - g / (2 * π))) VB = (-g) / (2 * π - g) := by
  have hder : HasDerivAt (fun VB ↦ (p - g * VB / (2 * π)) / (1 - g / (2 * π))) _ VB :=
    ((((hasDerivAt_id' _).const_mul g).div_const (2 * π)).const_sub p).div_const (1 - g / (2 * π))
  rw [hder.deriv]
  field_simp

end TwoGateCylindricalWireAxisField
